import Mathlib

/-!
# Saturation voltage of a long n-channel transistor from a fixed charge ratio

A long n-channel transistor carries a steady current through a sheet of electrons with Boltzmann statistics and constant mobility. The depletion charge is linear in the surface potential, with slope factor n. The electron charge per area, in magnitude, is measured in units of 2·n·C_ox·φ_t, where C_ox is the oxide capacitance per area and φ_t the thermal voltage k_B·T/q_e. In this unit, qs is the charge at the source and q_d the charge at the drain. The drain-source voltage is then φ_t·[2(qs − q_d) + ln(qs/q_d)], and the current is proportional to (qs² + qs) − (q_d² + q_d). The edge of saturation is defined by q_d = ep·qs, where the chosen ratio ep lies between 0 and 1.
-/

open Real

namespace SaturationVoltageOfALongN

/-- With the drain charge set to ep·qs, the drain-source voltage in units of the thermal voltage becomes 2·qs·(1 − ep) + ln(1/ep). -/
theorem saturation_voltage_from_charge_ratio (qs ep : ℝ) (hqs : 0 < qs) (hep : 0 < ep) :
    2 * (qs - ep * qs) + log (qs / (ep * qs)) = 2 * qs * (1 - ep) + log (1 / ep) := by
  field_simp

/-- At the edge of saturation, the current falls short of its limit for vanishing drain charge by the fraction ep·(1 + ep·qs)/(1 + qs). The derivative of this fraction with respect to the source charge qs, at fixed ep, is −ep·(1 − ep)/(1 + qs)². -/
theorem deriv_missing_current_fraction (qs ep : ℝ) (hqs : 0 < qs) (hep : 0 < ep) :
    deriv (fun qs ↦ ep * (1 + ep * qs) / (1 + qs)) qs = (-ep) * (1 - ep) / (1 + qs) ^ 2 := by
  have hder : HasDerivAt (fun qs ↦ ep * (1 + ep * qs) / (1 + qs)) _ qs :=
    ((((hasDerivAt_id' _).const_mul ep).const_add 1).const_mul ep).fun_div ((hasDerivAt_id' _).const_add 1) (by positivity)
  rw [hder.deriv]
  ring

end SaturationVoltageOfALongN
